import Mathlib

/-!
# Kinetic energy of a harmonic oscillator: ring-polymer mode coefficients and the mass derivative

A particle in a harmonic well of angular frequency ω is in canonical equilibrium at β = 1/(k_B T). The symbol xs is x = βħω. For a ring polymer of P beads, the mean kinetic energy is Σₖ aₖ/(2β), summed over modes k = 0, …, P−1, and the variance of its centroid-virial estimator is Σₖ aₖ²/(2β²), summed over internal modes k = 1, …, P−1. Here aₖ = sinh²θ/(sinh²θ + sin²(πk/P)). The symbol th is θ > 0, defined by sinh θ = x/(2P), and sk is sin(πk/P), positive for internal modes.

The symbol lam is a factor λ multiplying the mass at fixed potential. The exact quantum partition function is then Z = 1/[2 sinh(x/(2√λ))], and the quantum mean kinetic energy K satisfies βK = ∂ln Z/∂λ at λ = 1. These expressions are taken as given; the theorems evaluate derivatives of aₖ and ln Z.
-/

open Real

namespace KineticEnergyOfAHarmonicOscillator

/-- For θ > 0 and fixed sk > 0, the internal-mode coefficient aₖ = sinh²θ/(sinh²θ + sk²) satisfies tanh θ · ∂aₖ/∂θ = 2aₖ(1 − aₖ). -/
theorem internal_mode_coefficient_derivative_identity (th sk : ℝ) (hth : 0 < th) (hsk : 0 < sk) :
    tanh th * deriv (fun th ↦ (sinh th) ^ 2 / ((sinh th) ^ 2 + sk ^ 2)) th = 2 * (sinh th) ^ 2 / ((sinh th) ^ 2 + sk ^ 2) * (1 - (sinh th) ^ 2 / ((sinh th) ^ 2 + sk ^ 2)) := by
  have hder : HasDerivAt (fun th ↦ (sinh th) ^ 2 / ((sinh th) ^ 2 + sk ^ 2)) _ th :=
    ((hasDerivAt_id' _).sinh.fun_pow 2).fun_div (((hasDerivAt_id' _).sinh.fun_pow 2).add_const (sk ^ 2)) (by positivity)
  rw [hder.deriv]
  simp only [Real.sinh_eq, Real.cosh_eq, Real.tanh_eq_sinh_div_cosh]
  field_simp
  ring

/-- For x > 0, the derivative of the oscillator's ln Z = −ln[2 sinh(x/(2√λ))] with respect to the mass factor λ, taken at λ = 1, equals x/(4 tanh(x/2)). -/
theorem log_partition_function_mass_scale_derivative (xs : ℝ) (hxs : 0 < xs) :
    deriv (fun lam ↦ -log (2 * sinh (xs / (2 * √lam)))) 1 = xs / (4 * tanh (xs / 2)) := by
  have hder : HasDerivAt (fun lam ↦ -log (2 * sinh (xs / (2 * √lam)))) _ 1 :=
    ((((hasDerivAt_const _ xs).fun_div (((hasDerivAt_id' _).sqrt (by positivity)).const_mul 2) (by positivity)).sinh.const_mul 2).log (by positivity)).fun_neg
  rw [hder.deriv]
  simp only [Real.sinh_eq, Real.cosh_eq, Real.tanh_eq_sinh_div_cosh]
  field_simp
  ring

end KineticEnergyOfAHarmonicOscillator
